import Mathlib

/-!
# Polar optical phonon scattering: Maxwell exponent and trial-function splitting

Electrons in a non-degenerate parabolic band are scattered by longitudinal optical phonons of a single frequency. Their mobility is estimated variationally from the linearised Boltzmann equation.

In the first theorem, hb is the reduced Planck constant ħ, ms the band mass, ws the angular frequency of the phonons, th the thermal energy k_BT, and q the magnitude of the phonon wave vector; all are positive. An electron can absorb the phonon only if its velocity component along the wave vector is ws/q − hb·q/(2·ms).

In the second theorem, a and b are the x components of the electron velocity before and after a scattering event. The trial function is this velocity component times a function g of the energy, and g1 and g2 are the values of g before and after the event.
-/

open Real

namespace PolarOpticalPhononScatteringMaxwellExponent

/-- The kinetic energy of the velocity component required for absorption, divided by the thermal energy, equals (z/4)(y + 1/y) − z/2. Here z = hb·ws/th is the reduced phonon energy and y = hb·q²/(2·ms·ws). -/
theorem absorption_maxwell_exponent_eq (hb ms ws th q : ℝ) (hhb : 0 < hb) (hms : 0 < ms) (hws : 0 < ws) (hth : 0 < th)
    (hq : 0 < q) :
    ms / (2 * th) * (ws / q - hb * q / (2 * ms)) ^ 2 = hb * ws / (4 * th) * (hb * q ^ 2 / (2 * ms * ws) + 2 * ms * ws / (hb * q ^ 2)) - hb * ws / (2 * th) := by
  field_simp
  ring

/-- The squared change of the trial function in a scattering event is the sum of two terms, each with the square of one value of g, and a third term a·b·(g1 − g2)², which contains the change of g. -/
theorem trial_function_sq_difference_split (a b g1 g2 : ℝ) :
    (a * g1 - b * g2) ^ 2 = g1 ^ 2 * (a ^ 2 - a * b) + g2 ^ 2 * (b ^ 2 - a * b) + a * b * (g1 - g2) ^ 2 := by
  ring

end PolarOpticalPhononScatteringMaxwellExponent
